import Mathlib

/-!
# Mean thermal expansion of a cross-oriented tin bicrystal

Two equal lamellae of linear elastic tetragonal tin are bonded with their in-plane c axes at right angles, kept flat and free of net in-plane force, and heated from a stress-free state by the temperature rise t. The elastic compliances s₁₁, s₃₃, s₁₃ (Voigt notation, axis 3 along c) are b11, b33, b13, and Sb = b11 + b33 − 2·b13. The expansion coefficients along a and c are ga and gc. Each grain carries the stress sb = −(gc − ga)·t/Sb along c (tension positive) and −sb along its in-plane a axis; this stress is taken as given. By Hooke's law its strains are (b33 − b13)·sb + gc·t along c and (b13 − b11)·sb + ga·t along in-plane a. The compliance-weighted mean expansion coefficient is gm = ((b11 − b13)·gc + (b33 − b13)·ga)/Sb. We assume b11, b33, ga, gc, t positive and Sb nonzero.
-/

open Real

namespace MeanThermalExpansionOfACross

/-- A grain's total strain along its c axis, elastic plus thermal, equals the mean expansion coefficient gm times the temperature rise t. -/
theorem strain_along_c_eq_mean_expansion (b11 b33 ga gc t b13 Sb gm sb : ℝ) (hb11 : 0 < b11) (hb33 : 0 < b33) (hga : 0 < ga)
    (hgc : 0 < gc) (ht : 0 < t) (hne : Sb ≠ 0) (eSb : Sb = b11 + b33 - 2 * b13)
    (egm : gm = ((b11 - b13) * gc + (b33 - b13) * ga) / Sb)
    (esb : sb = (-(gc - ga)) * t / Sb) :
    (b33 - b13) * sb + gc * t = gm * t := by
  subst esb egm eSb
  grind

/-- A grain's total strain along its in-plane a axis, elastic plus thermal, equals the mean expansion coefficient gm times the temperature rise t. -/
theorem strain_along_a_eq_mean_expansion (b11 b33 ga gc t b13 Sb gm sb : ℝ) (hb11 : 0 < b11) (hb33 : 0 < b33) (hga : 0 < ga)
    (hgc : 0 < gc) (ht : 0 < t) (hne : Sb ≠ 0) (eSb : Sb = b11 + b33 - 2 * b13)
    (egm : gm = ((b11 - b13) * gc + (b33 - b13) * ga) / Sb)
    (esb : sb = (-(gc - ga)) * t / Sb) :
    (b13 - b11) * sb + ga * t = gm * t := by
  subst esb egm eSb
  grind

/-- The compliance-weighted mean expansion coefficient gm minus the arithmetic mean of the coefficients along a and c equals (b11 − b33)·(gc − ga)/(2·Sb). -/
theorem mean_expansion_coefficient_sub_arithmetic_mean (b11 b33 ga gc b13 Sb gm : ℝ) (hb11 : 0 < b11) (hb33 : 0 < b33) (hga : 0 < ga)
    (hgc : 0 < gc) (hne : Sb ≠ 0) (hne1 : 2 * Sb ≠ 0) (eSb : Sb = b11 + b33 - 2 * b13)
    (egm : gm = ((b11 - b13) * gc + (b33 - b13) * ga) / Sb) :
    gm - (ga + gc) / 2 = (b11 - b33) * (gc - ga) / (2 * Sb) := by
  subst egm eSb
  grind

end MeanThermalExpansionOfACross
